import Mathlib

/-!
# Separatrix slope at the saddle of an SRAM cell with unequal nodes

An SRAM cell's storage nodes have constant capacitances C1, C2 and voltage deviations x, y from the metastable equilibrium. Linearised, their time derivatives are f1 = (−g1·x−m1·y)/C1 and f2 = (−g2·y−m2·x)/C2, with output conductances g1, g2 and transconductances m1, m2, all positive. Put a1=g1/C1, a2=g2/C2, b1=m1/C1, b2=m2/C2, abar=(a1+a2)/2, dl=(a1−a2)/2 and Dd=√(dl²+b1·b2); the eigenvalues are −abar±Dd. For m1·m2 > g1·g2 the equilibrium is a saddle, whose separatrix has as its slope dy/dx the positive root of p(w) = m1·C2·w²+(g1·C2−g2·C1)·w−m2·C1. Here w is the slope variable, kap a positive weight and rho=C1/C2 the capacitance ratio. For matched inverters (g1=g2, m1=m2), gs=g1/m1, units are chosen so that m1=C2=1, and fw denotes f(w) = w²−gs·(rho−1)·w−rho.
-/

open Real

namespace SeparatrixSlopeAtTheSaddleOf

/-- The square of the half gap Dd between the eigenvalues, minus the square of the mean relaxation rate abar, equals (m1·m2 − g1·g2)/(C1·C2). -/
theorem eigenvalue_half_gap_sq_sub_mean_rate_sq (C1 C2 g1 g2 m1 m2 b1 b2 a1 a2 dl Dd abar : ℝ) (hC1 : 0 < C1) (hC2 : 0 < C2)
    (hg1 : 0 < g1) (hg2 : 0 < g2) (hm1 : 0 < m1) (hm2 : 0 < m2) (eb1 : b1 = m1 / C1)
    (eb2 : b2 = m2 / C2) (ea1 : a1 = g1 / C1) (ea2 : a2 = g2 / C2) (edl : dl = (a1 - a2) / 2)
    (eDd : Dd = √(dl ^ 2 + b1 * b2)) (eabar : abar = (a1 + a2) / 2) :
    Dd ^ 2 - abar ^ 2 = (m1 * m2 - g1 * g2) / (C1 * C2) := by
  subst eabar eDd edl ea2 ea1 eb2 eb1
  rw [Real.sq_sqrt (by positivity)]
  ring

/-- At a state with x, y > 0, the weighted charge difference C1·x − kap·C2·y changes along the linearised flow at the rate (kap·m2 − g1)·x + (m1 − kap·g2)·(−y). -/
theorem weighted_charge_difference_rate (C1 C2 g1 g2 m1 m2 x y kap f1 f2 : ℝ) (hC1 : 0 < C1) (hC2 : 0 < C2) (hg1 : 0 < g1)
    (hg2 : 0 < g2) (hm1 : 0 < m1) (hm2 : 0 < m2) (hx : 0 < x) (hy : 0 < y) (hkap : 0 < kap)
    (ef1 : f1 = ((-g1) * x - m1 * y) / C1) (ef2 : f2 = ((-g2) * y - m2 * x) / C2) :
    deriv (fun x ↦ C1 * x - kap * C2 * y) x * f1 + deriv (fun y ↦ C1 * x - kap * C2 * y) y * f2 = (kap * m2 - g1) * x + (m1 - kap * g2) * (-y) := by
  subst ef2 ef1
  have hder1 : HasDerivAt (fun x ↦ C1 * x - kap * C2 * y) _ x :=
    ((hasDerivAt_id' _).const_mul C1).sub_const (kap * C2 * y)
  have hder2 : HasDerivAt (fun y ↦ C1 * x - kap * C2 * y) _ y :=
    ((hasDerivAt_id' _).const_mul (kap * C2)).const_sub (C1 * x)
  rw [hder1.deriv, hder2.deriv]
  field_simp
  ring

/-- At a state with x, y > 0, the total excess charge C1·x + C2·y changes along the linearised flow at the rate −(g1 + m2)·x − (g2 + m1)·y. -/
theorem total_excess_charge_rate (C1 C2 g1 g2 m1 m2 x y f1 f2 : ℝ) (hC1 : 0 < C1) (hC2 : 0 < C2) (hg1 : 0 < g1)
    (hg2 : 0 < g2) (hm1 : 0 < m1) (hm2 : 0 < m2) (hx : 0 < x) (hy : 0 < y)
    (ef1 : f1 = ((-g1) * x - m1 * y) / C1) (ef2 : f2 = ((-g2) * y - m2 * x) / C2) :
    deriv (fun x ↦ C1 * x + C2 * y) x * f1 + deriv (fun y ↦ C1 * x + C2 * y) y * f2 = (-(g1 + m2)) * x - (g2 + m1) * y := by
  subst ef2 ef1
  have hder1 : HasDerivAt (fun x ↦ C1 * x + C2 * y) _ x :=
    ((hasDerivAt_id' _).const_mul C1).add_const (C2 * y)
  have hder2 : HasDerivAt (fun y ↦ C1 * x + C2 * y) _ y :=
    ((hasDerivAt_id' _).const_mul C2).const_add (C1 * x)
  rw [hder1.deriv, hder2.deriv]
  field_simp
  ring

/-- The capacitance ratio expressed through the slope, w·(g1 + m1·w)/(m2 + g2·w), has the derivative (g1·m2 + 2·m1·m2·w + m1·g2·w²)/(m2 + g2·w)² with respect to w, for w > 0. -/
theorem deriv_capacitance_ratio_wrt_slope (g1 g2 m1 m2 w : ℝ) (hg1 : 0 < g1) (hg2 : 0 < g2) (hm1 : 0 < m1) (hm2 : 0 < m2)
    (hw : 0 < w) :
    deriv (fun w ↦ w * (g1 + m1 * w) / (m2 + g2 * w)) w = (g1 * m2 + 2 * m1 * m2 * w + m1 * g2 * w ^ 2) / (m2 + g2 * w) ^ 2 := by
  have hder : HasDerivAt (fun w ↦ w * (g1 + m1 * w) / (m2 + g2 * w)) _ w :=
    ((hasDerivAt_id' _).fun_mul (((hasDerivAt_id' _).const_mul m1).const_add g1)).fun_div (((hasDerivAt_id' _).const_mul g2).const_add m2) (by positivity)
  rw [hder.deriv]
  ring

/-- For matched inverters, the slope quadratic p(w) reduces to f(w) = w² − gs·(rho − 1)·w − rho. -/
theorem slope_quadratic_for_matched_inverters (w rho gs fw : ℝ) (hw : 0 < w) (hrho : 0 < rho) (hgs : 0 < gs)
    (efw : fw = w ^ 2 - gs * (rho - 1) * w - rho) :
    1 * 1 * w ^ 2 + (gs * 1 - gs * rho) * w - 1 * rho = fw := by
  subst efw
  ring

/-- At w = √rho, the slope quadratic f of matched inverters takes the value −gs·(rho − 1)·√rho. -/
theorem matched_quadratic_at_sqrt_capacitance_ratio (rho gs : ℝ) (hrho : 0 < rho) (hgs : 0 < gs) :
    (√rho) ^ 2 - gs * (rho - 1) * √rho - rho = (-gs) * (rho - 1) * √rho := by
  rw [Real.sq_sqrt (by positivity)]
  ring

/-- At w = rho, the slope quadratic f of matched inverters takes the value rho·(rho − 1)·(1 − gs). -/
theorem matched_quadratic_at_capacitance_ratio (rho gs : ℝ) (hrho : 0 < rho) (hgs : 0 < gs) :
    rho ^ 2 - gs * (rho - 1) * rho - rho = rho * (rho - 1) * (1 - gs) := by
  ring

/-- For matched inverters, the output conductance parameter (g1·C2 − g2·C1)/(2·√(m1·m2·C1·C2)) equals −gs·(rho − 1)/(2·√rho). -/
theorem conductance_parameter_for_matched_inverters (rho gs : ℝ) (hrho : 0 < rho) (hgs : 0 < gs) :
    (gs * 1 - gs * rho) / (2 * √(1 * 1 * rho * 1)) = (-gs) * (rho - 1) / (2 * √rho) := by
  ring

end SeparatrixSlopeAtTheSaddleOf
